import Mathlib

/-!
# Wigner–Eisenbud time delay: resonant Lorentzian and the causality limit as a time

An electron of mass `mass`, energy En > 0 and wave number k scatters in a single s-wave channel from a real, static, energy-independent potential that vanishes beyond the radius Rs. With hb the reduced Planck constant ħ, its speed is v = hb·k/mass and its energy is hb²k²/(2·mass). For the phase shift δ, the Wigner–Eisenbud time delay is τ = 2·hb·dδ/dEn = (2/v)·dδ/dk.

A resonance with energy Er and width Gam > 0, a pole of exp(2iδ) at Er − i·Gam/2, adds the phase η = π/2 + arctan(2(En − Er)/Gam) to a smooth background. The symbol lor denotes the Lorentzian hb·Gam/((En − Er)² + Gam²/4). Wigner's causality bound reads dδ/dk ≥ −Rs − 1/(2k). The delay formula, the form of η and this bound are taken as given.
-/

open Real

namespace WignerEisenbudTimeDelayResonantLorentzian

/-- The delay 2·hb·dη/dEn due to the resonant phase η equals the Lorentzian hb·Gam/((En − Er)² + Gam²/4). -/
theorem resonant_delay_eq_lorentzian (hb En Er Gam lor : ℝ) (hhb : 0 < hb) (hEn : 0 < En) (hEr : 0 < Er) (hGam : 0 < Gam)
    (hne : (En - Er) ^ 2 + Gam ^ 2 / 4 ≠ 0)
    (elor : lor = hb * Gam / ((En - Er) ^ 2 + Gam ^ 2 / 4)) :
    2 * hb * deriv (fun En ↦ π / 2 + arctan (2 * (En - Er) / Gam)) En = lor := by
  subst elor
  have hder : HasDerivAt (fun En ↦ π / 2 + arctan (2 * (En - Er) / Gam)) _ En :=
    ((((hasDerivAt_id' _).sub_const Er).const_mul 2).div_const Gam).arctan.const_add (π / 2)
  rw [hder.deriv]
  field_simp
  ring

/-- At the resonance energy En = Er, the Lorentzian delay equals 4·hb/Gam. -/
theorem lorentzian_delay_at_resonance_energy (hb Er Gam : ℝ) (hhb : 0 < hb) (hEr : 0 < Er) (hGam : 0 < Gam)
    (hne : (Er - Er) ^ 2 + Gam ^ 2 / 4 ≠ 0) :
    hb * Gam / ((Er - Er) ^ 2 + Gam ^ 2 / 4) = 4 * hb / Gam := by
  field_simp
  ring

/-- At En = Er + Gam/2, the Lorentzian delay equals 2·hb/Gam, half its value at Er. -/
theorem lorentzian_delay_half_width_above_resonance (hb Er Gam : ℝ) (hhb : 0 < hb) (hEr : 0 < Er) (hGam : 0 < Gam)
    (hne : (Er + Gam / 2 - Er) ^ 2 + Gam ^ 2 / 4 ≠ 0) :
    hb * Gam / ((Er + Gam / 2 - Er) ^ 2 + Gam ^ 2 / 4) = 2 * hb / Gam := by
  field_simp
  ring

/-- The lower limit −Rs − 1/(2k) on the phase slope, multiplied by 2/v, equals the time −2·Rs/v − hb/(2E), where v = hb·k/mass is the electron's speed and E = hb²k²/(2·mass) its energy. -/
theorem causality_limit_on_phase_slope_converted_to_time (k Rs mass hb : ℝ) (hk : 0 < k) (hRs : 0 < Rs) (hmass : 0 < mass) (hhb : 0 < hb) :
    2 / (hb * k / mass) * ((-Rs) - 1 / (2 * k)) = (-2) * Rs / (hb * k / mass) - hb / (2 * hb ^ 2 * k ^ 2 / (2 * mass)) := by
  field_simp

end WignerEisenbudTimeDelayResonantLorentzian
